import Mathlib

/-!
# Solvation entropy and enthalpy of a hard sphere from Gaussian cavity statistics

A hard spherical solute at infinite dilution excludes solvent centres from a volume v. At constant pressure and temperature T, the model solvent has number density dens = r·(1 − ((T − t)/th)²), where r is the maximum density, t the temperature of that maximum, and th the temperature width of the parabola. Its thermal expansion coefficient is alf = −(d dens/dT)/dens. The number of centres in v is assumed Gaussian, with mean dens·v and variance w; v and w do not depend on T. The Gaussian probability of finding v empty gives the excess chemical potential divided by Boltzmann's constant k_B: muk = T·(dens·v)²/(2w) + T·ln(2πw)/2. The theorems take this expression as given. The solvation entropy divided by k_B is −d muk/dT, and the solvation enthalpy divided by k_B is muk − T·d muk/dT. All derivatives are with respect to T along the isobar.
-/

open Real

namespace SolvationEntropyAndEnthalpyOfA

/-- Along the parabolic isobar, the temperature derivative of T·dens² equals dens²·(1 − 2·alf·T). -/
theorem deriv_temperature_mul_density_sq (T t th r dens alf : ℝ) (hT : 0 < T) (ht : 0 < t) (hth : 0 < th) (hr : 0 < r)
    (hne : dens ≠ 0) (edens : dens = r * (1 - ((T - t) / th) ^ 2))
    (ealf : alf = (-deriv (fun T ↦ r * (1 - ((T - t) / th) ^ 2)) T) / dens) :
    deriv (fun T ↦ T * (r * (1 - ((T - t) / th) ^ 2)) ^ 2) T = dens ^ 2 * (1 - 2 * alf * T) := by
  subst ealf edens
  have hder1 : HasDerivAt (fun T ↦ T * (r * (1 - ((T - t) / th) ^ 2)) ^ 2) _ T :=
    (hasDerivAt_id' _).fun_mul (((((((hasDerivAt_id' _).sub_const t).div_const th).fun_pow 2).const_sub 1).const_mul r).fun_pow 2)
  have hder2 : HasDerivAt (fun T ↦ r * (1 - ((T - t) / th) ^ 2)) _ T :=
    (((((hasDerivAt_id' _).sub_const t).div_const th).fun_pow 2).const_sub 1).const_mul r
  rw [hder1.deriv, hder2.deriv]
  grind

/-- Along the parabolic isobar, with constant v and w, the solvation entropy divided by k_B, −d muk/dT, equals −(dens·v)²/(2w)·(1 − 2·alf·T) − ln(2πw)/2. -/
theorem solvation_entropy_on_parabolic_isobar (T t th r v w dens alf : ℝ) (hT : 0 < T) (ht : 0 < t) (hth : 0 < th) (hr : 0 < r)
    (hv : 0 < v) (hw : 0 < w) (hne : dens ≠ 0) (edens : dens = r * (1 - ((T - t) / th) ^ 2))
    (ealf : alf = (-deriv (fun T ↦ r * (1 - ((T - t) / th) ^ 2)) T) / dens) :
    -deriv (fun T ↦ T * (r * (1 - ((T - t) / th) ^ 2) * v) ^ 2 / (2 * w) + T * log (2 * π * w) / 2) T = (-(dens * v) ^ 2) / (2 * w) * (1 - 2 * alf * T) - log (2 * π * w) / 2 := by
  subst ealf edens
  have hder1 : HasDerivAt (fun T ↦ T * (r * (1 - ((T - t) / th) ^ 2) * v) ^ 2 / (2 * w) + T * log (2 * π * w) / 2) _ T :=
    (((hasDerivAt_id' _).fun_mul ((((((((hasDerivAt_id' _).sub_const t).div_const th).fun_pow 2).const_sub 1).const_mul r).mul_const v).fun_pow 2)).div_const (2 * w)).fun_add (((hasDerivAt_id' _).mul_const (log (2 * π * w))).div_const 2)
  have hder2 : HasDerivAt (fun T ↦ r * (1 - ((T - t) / th) ^ 2)) _ T :=
    (((((hasDerivAt_id' _).sub_const t).div_const th).fun_pow 2).const_sub 1).const_mul r
  rw [hder1.deriv, hder2.deriv]
  grind

/-- Along the parabolic isobar, with constant v and w, the solvation enthalpy divided by k_B, muk − T·d muk/dT, equals T²·alf·(dens·v)²/w. -/
theorem solvation_enthalpy_on_parabolic_isobar (T t th r v w dens alf muk : ℝ) (hT : 0 < T) (ht : 0 < t) (hth : 0 < th) (hr : 0 < r)
    (hv : 0 < v) (hw : 0 < w) (hne : dens ≠ 0) (edens : dens = r * (1 - ((T - t) / th) ^ 2))
    (ealf : alf = (-deriv (fun T ↦ r * (1 - ((T - t) / th) ^ 2)) T) / dens)
    (emuk : muk = T * (dens * v) ^ 2 / (2 * w) + T * log (2 * π * w) / 2) :
    muk - T * deriv (fun T ↦ T * (r * (1 - ((T - t) / th) ^ 2) * v) ^ 2 / (2 * w) + T * log (2 * π * w) / 2) T = T ^ 2 * alf * (dens * v) ^ 2 / w := by
  subst emuk ealf edens
  have hder1 : HasDerivAt (fun T ↦ T * (r * (1 - ((T - t) / th) ^ 2) * v) ^ 2 / (2 * w) + T * log (2 * π * w) / 2) _ T :=
    (((hasDerivAt_id' _).fun_mul ((((((((hasDerivAt_id' _).sub_const t).div_const th).fun_pow 2).const_sub 1).const_mul r).mul_const v).fun_pow 2)).div_const (2 * w)).fun_add (((hasDerivAt_id' _).mul_const (log (2 * π * w))).div_const 2)
  have hder2 : HasDerivAt (fun T ↦ r * (1 - ((T - t) / th) ^ 2)) _ T :=
    (((((hasDerivAt_id' _).sub_const t).div_const th).fun_pow 2).const_sub 1).const_mul r
  rw [hder1.deriv, hder2.deriv]
  grind

/-- Along the parabolic isobar, the factor 1 − 2·alf·T in the solvation entropy equals (th² − 4·t·(T − t) − 5·(T − t)²)/(th² − (T − t)²). -/
theorem entropy_expansion_factor_closed_form (T t th r dens alf : ℝ) (hT : 0 < T) (ht : 0 < t) (hth : 0 < th) (hr : 0 < r)
    (hne : dens ≠ 0) (hne1 : th ^ 2 - (T - t) ^ 2 ≠ 0)
    (edens : dens = r * (1 - ((T - t) / th) ^ 2))
    (ealf : alf = (-deriv (fun T ↦ r * (1 - ((T - t) / th) ^ 2)) T) / dens) :
    1 - 2 * alf * T = (th ^ 2 - 4 * t * (T - t) - 5 * (T - t) ^ 2) / (th ^ 2 - (T - t) ^ 2) := by
  subst ealf edens
  have hder : HasDerivAt (fun T ↦ r * (1 - ((T - t) / th) ^ 2)) _ T :=
    (((((hasDerivAt_id' _).sub_const t).div_const th).fun_pow 2).const_sub 1).const_mul r
  rw [hder.deriv]
  grind

end SolvationEntropyAndEnthalpyOfA
